import Mathlib

/-!
# Opening of an aluminium pad by anodic leakage and corrosion

An aluminium pad of thickness d lies on an inert substrate under an inert cover with a circular window of radius a. A leakage current J dissolves the metal as Al³⁺, and k is the charge per dissolved volume. Corrosion without external current adds a constant recession speed v. All exposed metal recedes at the same normal speed. At recession depth x the exposed area is Sx = πa² + π²ax + 2πx², and the time per recession depth is k·Sx/(J + k·v·Sx). The pad opens when the depth reaches d. The volume removed by then is the sum of a disc term πa²d, a rim term π²ad²/2 and a cubic term 2πd³/3.
-/

open Real

namespace OpeningOfAnAluminiumPadBy

/-- The derivative of the time per recession depth with respect to the corrosion speed v, taken at v = 0, is −k²·Sx²/J². -/
theorem deriv_time_per_depth_at_zero_corrosion (x a k J Sx : ℝ) (hx : 0 < x) (ha : 0 < a) (hk : 0 < k) (hJ : 0 < J)
    (hne : J + k * 0 * (π * a ^ 2 + π ^ 2 * a * x + 2 * π * x ^ 2) ≠ 0)
    (eSx : Sx = π * a ^ 2 + π ^ 2 * a * x + 2 * π * x ^ 2) :
    deriv (fun v ↦ k * (π * a ^ 2 + π ^ 2 * a * x + 2 * π * x ^ 2) / (J + k * v * (π * a ^ 2 + π ^ 2 * a * x + 2 * π * x ^ 2))) 0 = (-k ^ 2) * Sx ^ 2 / J ^ 2 := by
  subst eSx
  have hder : HasDerivAt (fun v ↦ k * (π * a ^ 2 + π ^ 2 * a * x + 2 * π * x ^ 2) / (J + k * v * (π * a ^ 2 + π ^ 2 * a * x + 2 * π * x ^ 2))) _ 0 :=
    (hasDerivAt_const _ (k * (π * a ^ 2 + π ^ 2 * a * x + 2 * π * x ^ 2))).fun_div ((((hasDerivAt_id' _).const_mul k).mul_const (π * a ^ 2 + π ^ 2 * a * x + 2 * π * x ^ 2)).const_add J) (by positivity)
  rw [hder.deriv]
  ring

/-- The derivative of the time per recession depth with respect to the leakage current J, taken at J = 0, is −1/(k·v²·Sx). -/
theorem deriv_time_per_depth_at_zero_current (x a k v Sx : ℝ) (hx : 0 < x) (ha : 0 < a) (hk : 0 < k) (hv : 0 < v)
    (hne : 0 + k * v * (π * a ^ 2 + π ^ 2 * a * x + 2 * π * x ^ 2) ≠ 0)
    (eSx : Sx = π * a ^ 2 + π ^ 2 * a * x + 2 * π * x ^ 2) :
    deriv (fun J ↦ k * (π * a ^ 2 + π ^ 2 * a * x + 2 * π * x ^ 2) / (J + k * v * (π * a ^ 2 + π ^ 2 * a * x + 2 * π * x ^ 2))) 0 = (-1) / (k * v ^ 2 * Sx) := by
  subst eSx
  have hder : HasDerivAt (fun J ↦ k * (π * a ^ 2 + π ^ 2 * a * x + 2 * π * x ^ 2) / (J + k * v * (π * a ^ 2 + π ^ 2 * a * x + 2 * π * x ^ 2))) _ 0 :=
    (hasDerivAt_const _ (k * (π * a ^ 2 + π ^ 2 * a * x + 2 * π * x ^ 2))).fun_div ((hasDerivAt_id' _).add_const (k * v * (π * a ^ 2 + π ^ 2 * a * x + 2 * π * x ^ 2))) (by positivity)
  rw [hder.deriv]
  field_simp
  ring

/-- At the window radius πd/2, the disc term and the rim term of the removed volume are equal. -/
theorem disc_term_eq_rim_term (d : ℝ) (hd : 0 < d) :
    π * (π * d / 2) ^ 2 * d = π ^ 2 * (π * d / 2) * d ^ 2 / 2 := by
  ring

/-- At the window radius 4d/(3π), the rim term and the cubic term of the removed volume are equal. -/
theorem rim_term_eq_cubic_term (d : ℝ) (hd : 0 < d) :
    π ^ 2 * (4 * d / (3 * π)) * d ^ 2 / 2 = 2 * π * d ^ 3 / 3 := by
  field_simp
  ring

end OpeningOfAnAluminiumPadBy
